import Mathlib

/-!
# First Wien effect: steady fluctuation spectra of an electrolyte in a uniform field

Point ions ±q, each of density n, drift in a steady uniform field E. Fluctuations obey the linearised Dean–Kawasaki equations. With κ (kp) the inverse Debye length, k is the wavenumber divided by κ, u the cosine between wavevector and field, x = qE/(κ·kB·T) with thermal energy kB·T, and w = √(1+x²u²). For the sum s and difference c of cation and anion density fluctuations, the spectra are ⟨|s|²⟩ = 2n·Sk, ⟨|c|²⟩ = 2n·Qk and ⟨sc*⟩ = 2ni·Bk; Hk = 1−Qk. The steady covariance equations are MC+CM† = 2k²I, where C has rows (Sk, iBk), (−iBk, Qk) and the relaxation matrix M has rows (k², ixku), (ixku, k²+1). Closed forms for the spectra are given as hypotheses and checked against these equations for positive k, x, u. Finally, eta is the solvent viscosity, rad the ions' Stokes radius and mob their mobility.
-/

open Real

namespace FirstWienEffectSteadyFluctuationSpectra

/-- The closed-form spectra satisfy the steady covariance equation for the total ion density, k²·Sk + xku·Bk = k². -/
theorem spectra_satisfy_density_variance_equation (k x u w Bk Hk Qk Sk : ℝ) (hk : 0 < k) (hx : 0 < x) (hu : 0 < u)
    (ew : w = √(1 + x ^ 2 * u ^ 2))
    (eBk : Bk = x * k * u / ((2 * k ^ 2 + 1) * (k ^ 2 + w ^ 2)))
    (eHk : Hk = (2 * k ^ 2 + w ^ 2) / ((2 * k ^ 2 + 1) * (k ^ 2 + w ^ 2)))
    (eQk : Qk = 1 - Hk) (eSk : Sk = Qk + 1 / (k ^ 2 + w ^ 2)) :
    k ^ 2 * Sk + x * k * u * Bk = k ^ 2 := by
  subst eSk eQk eHk eBk ew
  field_simp
  rw [Real.sq_sqrt (by positivity)]
  ring

/-- The closed-form spectra satisfy the steady covariance equation for the charge, (k² + 1)·Qk − xku·Bk = k². -/
theorem spectra_satisfy_charge_variance_equation (k x u w Bk Hk Qk : ℝ) (hk : 0 < k) (hx : 0 < x) (hu : 0 < u)
    (ew : w = √(1 + x ^ 2 * u ^ 2))
    (eBk : Bk = x * k * u / ((2 * k ^ 2 + 1) * (k ^ 2 + w ^ 2)))
    (eHk : Hk = (2 * k ^ 2 + w ^ 2) / ((2 * k ^ 2 + 1) * (k ^ 2 + w ^ 2)))
    (eQk : Qk = 1 - Hk) :
    (k ^ 2 + 1) * Qk - x * k * u * Bk = k ^ 2 := by
  subst eQk eHk eBk ew
  field_simp
  rw [Real.sq_sqrt (by positivity)]
  ring

/-- The closed-form spectra satisfy the steady covariance equation for the density–charge correlation, (2k² + 1)·Bk = xku·(Sk − Qk). -/
theorem spectra_satisfy_cross_correlation_equation (k x u w Bk Hk Qk Sk : ℝ) (hk : 0 < k) (hx : 0 < x) (hu : 0 < u)
    (ew : w = √(1 + x ^ 2 * u ^ 2))
    (eBk : Bk = x * k * u / ((2 * k ^ 2 + 1) * (k ^ 2 + w ^ 2)))
    (eHk : Hk = (2 * k ^ 2 + w ^ 2) / ((2 * k ^ 2 + 1) * (k ^ 2 + w ^ 2)))
    (eQk : Qk = 1 - Hk) (eSk : Sk = Qk + 1 / (k ^ 2 + w ^ 2)) :
    (2 * k ^ 2 + 1) * Bk = x * k * u * (Sk - Qk) := by
  subst eSk eQk eHk eBk ew
  field_simp
  ring

/-- The closed-form density and charge spectra obey the sum rule k²·Sk + (k² + 1)·Qk = 2k², whatever the reduced field x > 0. -/
theorem spectra_satisfy_field_independent_sum_rule (k x u w Hk Qk Sk : ℝ) (hk : 0 < k) (hx : 0 < x) (hu : 0 < u)
    (ew : w = √(1 + x ^ 2 * u ^ 2))
    (eHk : Hk = (2 * k ^ 2 + w ^ 2) / ((2 * k ^ 2 + 1) * (k ^ 2 + w ^ 2)))
    (eQk : Qk = 1 - Hk) (eSk : Sk = Qk + 1 / (k ^ 2 + w ^ 2)) :
    k ^ 2 * Sk + (k ^ 2 + 1) * Qk = 2 * k ^ 2 := by
  subst eSk eQk eHk ew
  field_simp
  ring

/-- With the charge spectrum set to 1, its value for uncorrelated ions, the value 1 − 1/k² for the density spectrum satisfies the sum rule. -/
theorem sum_rule_with_uncorrelated_charge_spectrum (k : ℝ) (hk : 0 < k) :
    k ^ 2 * (1 - 1 / k ^ 2) + (k ^ 2 + 1) = 2 * k ^ 2 := by
  field_simp
  ring

/-- For the Stokes mobility mob = 1/(6π·eta·rad), the prefactor kp/(2π²·eta·mob) of the relative electrophoretic correction to the conductivity equals 3·kp·rad/π. -/
theorem electrophoretic_prefactor_with_stokes_mobility (eta rad kp mob : ℝ) (heta : 0 < eta) (hrad : 0 < rad) (hkp : 0 < kp)
    (emob : mob = 1 / (6 * π * eta * rad)) :
    kp / (2 * π ^ 2 * eta * mob) = kp * rad * 3 / π := by
  subst emob
  field_simp
  ring

end FirstWienEffectSteadyFluctuationSpectra
